import Mathlib

/-!
# Conduction-band nonparabolicity in the Kane model with spin-orbit splitting

In the eight-band Kane model of a zinc-blende semiconductor (remote bands and k-dependent spin-orbit terms dropped), G is the gap and D the spin-orbit splitting. With E the conduction energy above the band edge and m₀ the free-electron mass, y = E−ħ²k²/(2m₀) obeys the Kane cubic y(y+G)(y+G+D) = q(y+G+2D/3). Here q = k²P², with wave number k and interband coupling P. To first order in q, y equals q·g0; w1 and w2 are the light-hole and split-off fractions of this term, and fy is its energy-dependent correction factor. The weighted mean of the inverse gaps 1/G and 1/(G+D) is aa. With band-edge mass m, x = ħ²k²/(2m) is the parabolic energy, and A = (1−m/m₀)²·aa is the nonparabolicity coefficient in E = x−Ax²+…. The hyperbolic dispersion Eₕ is the positive solution of Eₕ(1+A·Eₕ) = x.
-/

open Real

namespace ConductionBandNonparabolicityInTheKane

/-- For positive gap G and splitting D, a positive shifted energy y that obeys the Kane cubic satisfies y = q·g0·fy, where fy = w1/(1 + y/G) + w2/(1 + y/(G+D)). -/
theorem kane_cubic_implies_weighted_form (G D y w1 w2 fy g0 q : ℝ) (hG : 0 < G) (hD : 0 < D) (hy : 0 < y)
    (ew1 : w1 = 2 * (G + D) / (3 * G + 2 * D)) (ew2 : w2 = G / (3 * G + 2 * D))
    (efy : fy = w1 / (1 + y / G) + w2 / (1 + y / (G + D)))
    (eg0 : g0 = (3 * G + 2 * D) / (3 * G * (G + D)))
    (eq : q = y * (y + G) * (y + G + D) / (y + G + 2 * D / 3)) :
    q * g0 * fy = y := by
  subst eq eg0 efy ew2 ew1
  field_simp
  ring

/-- For positive gap G and splitting D, the spin-orbit factor 1 − r/((1+r)(3+2r)) with r = D/G equals the gap times the weighted mean inverse gap aa = w1/G + w2/(G+D). -/
theorem spin_orbit_factor_eq_gap_mul_mean_inverse_gap (G D w1 w2 aa : ℝ) (hG : 0 < G) (hD : 0 < D) (ew1 : w1 = 2 * (G + D) / (3 * G + 2 * D))
    (ew2 : w2 = G / (3 * G + 2 * D)) (eaa : aa = w1 / G + w2 / (G + D)) :
    1 - D / G / ((1 + D / G) * (3 + 2 * (D / G))) = G * aa := by
  subst eaa ew2 ew1
  field_simp
  ring

/-- For positive x and A, the derivative of the hyperbolic dispersion (√(1+4Ax) − 1)/(2A) with respect to the parabolic energy x is 1/√(1+4Ax). -/
theorem hyperbolic_dispersion_slope (x A : ℝ) (hx : 0 < x) (hA : 0 < A) :
    deriv (fun x ↦ (√(1 + 4 * A * x) - 1) / (2 * A)) x = 1 / √(1 + 4 * A * x) := by
  have hder : HasDerivAt (fun x ↦ (√(1 + 4 * A * x) - 1) / (2 * A)) _ x :=
    (((((hasDerivAt_id' _).const_mul (4 * A)).const_add 1).sqrt (by positivity)).sub_const 1).div_const (2 * A)
  rw [hder.deriv]
  field_simp
  ring

end ConductionBandNonparabolicityInTheKane
